import Mathlib

/-!
# Li⁺ passing through a recoiling Si ring: centre-of-mass energy, reduced mass and radial force

A Li⁺ ion of mass mi moves classically along the axis of a planar ring of nn equally spaced, unbound Si atoms, each of mass Ma, initially at rest at radius bs. Each atom interacts only with the ion, through the assumed potential V(r) = Vs·(a²−r²)/zs² at distances r < a, and zero beyond. Here Vs = V(bs), and zs = √(a²−bs²) is the ion's distance from the ring plane on entering the range a. Its current distance from that plane is zz, and rr is the variable ring radius.

The axial speeds of ion and ring are vi and vr; in the incident energy E = mi·vi²/2, vi is the incoming speed. The ion's mass fraction is es = mi/(mi+nn·Ma), and mus is the ion–ring reduced mass. Finally, om2s = 2·nn·Vs/(mus·zs²) is the coefficient ω² in the in-range equation of motion d²zz/dt² = ω²·zz.
-/

open Real

namespace LiPassingThroughARecoilingSi

/-- With total momentum mi·vi, the kinetic energy of the centre of mass of ion and ring is the fraction es of the incident energy mi·vi²/2. -/
theorem centre_of_mass_energy_eq_mass_fraction_mul_incident_energy (mi Ma nn vi es : ℝ) (hmi : 0 < mi) (hMa : 0 < Ma) (hnn : 0 < nn) (hvi : 0 < vi)
    (ees : es = mi / (mi + nn * Ma)) :
    (mi * vi) ^ 2 / (2 * (mi + nn * Ma)) = es * mi * vi ^ 2 / 2 := by
  subst ees
  field_simp

/-- The outward force per atom, taken as minus the derivative of the total in-range potential with respect to the ring radius divided by nn, is 2·Vs·bs/zs² at radius bs. It does not depend on the ion's distance zz from the ring plane. -/
theorem radial_force_per_atom_at_initial_radius (nn Vs zs bs zz : ℝ) (hnn : 0 < nn) (hVs : 0 < Vs) (hzs : 0 < zs) (hbs : 0 < bs)
    (hzz : 0 < zz) :
    (-deriv (fun rr ↦ nn * Vs * (zs ^ 2 + bs ^ 2 - zz ^ 2 - rr ^ 2) / zs ^ 2) bs) / nn = 2 * Vs * bs / zs ^ 2 := by
  have hder : HasDerivAt (fun rr ↦ nn * Vs * (zs ^ 2 + bs ^ 2 - zz ^ 2 - rr ^ 2) / zs ^ 2) _ bs :=
    ((((hasDerivAt_id' _).fun_pow 2).const_sub (zs ^ 2 + bs ^ 2 - zz ^ 2)).const_mul (nn * Vs)).div_const (zs ^ 2)
  rw [hder.deriv]
  field_simp
  ring

/-- The axial kinetic energy of ion and ring is the sum of the centre-of-mass kinetic energy and the kinetic energy of relative motion, mus·(vi − vr)²/2. -/
theorem axial_kinetic_energy_eq_centre_of_mass_plus_relative (mi Ma nn vi vr mus : ℝ) (hmi : 0 < mi) (hMa : 0 < Ma) (hnn : 0 < nn) (hvi : 0 < vi)
    (hvr : 0 < vr) (emus : mus = mi * nn * Ma / (mi + nn * Ma)) :
    mi * vi ^ 2 / 2 + nn * Ma * vr ^ 2 / 2 = (mi * vi + nn * Ma * vr) ^ 2 / (2 * (mi + nn * Ma)) + mus * (vi - vr) ^ 2 / 2 := by
  subst emus
  field_simp
  ring

/-- The reduced mass of ion and ring equals (1 − es) times the ion's mass. -/
theorem reduced_mass_from_ion_mass (mi Ma nn es mus : ℝ) (hmi : 0 < mi) (hMa : 0 < Ma) (hnn : 0 < nn)
    (ees : es = mi / (mi + nn * Ma)) (emus : mus = mi * nn * Ma / (mi + nn * Ma)) :
    (1 - es) * mi = mus := by
  subst emus ees
  field_simp
  ring

/-- The reduced mass of ion and ring equals es times the ring's total mass nn·Ma. -/
theorem reduced_mass_from_ring_mass (mi Ma nn es mus : ℝ) (hmi : 0 < mi) (hMa : 0 < Ma) (hnn : 0 < nn)
    (ees : es = mi / (mi + nn * Ma)) (emus : mus = mi * nn * Ma / (mi + nn * Ma)) :
    es * nn * Ma = mus := by
  subst emus ees
  ring

/-- The axial recoil factor 1/(1 − es) equals one plus the ratio of the ion's mass to the ring's total mass. -/
theorem axial_recoil_factor_eq_one_add_mass_ratio (mi Ma nn es : ℝ) (hmi : 0 < mi) (hMa : 0 < Ma) (hnn : 0 < nn) (hne : 1 - es ≠ 0)
    (ees : es = mi / (mi + nn * Ma)) :
    1 / (1 - es) = 1 + mi / (nn * Ma) := by
  subst ees
  field_simp
  ring

/-- The square of the dimensionless entry speed vi/(ω·zs) equals the energy of relative motion, (1 − es)·E, divided by nn·Vs, the barrier height for fixed atoms. -/
theorem dimensionless_entry_speed_sq_eq_energy_ratio (mi Ma nn Vs zs vi es mus om2s : ℝ) (hmi : 0 < mi) (hMa : 0 < Ma) (hnn : 0 < nn)
    (hVs : 0 < Vs) (hzs : 0 < zs) (hvi : 0 < vi) (ees : es = mi / (mi + nn * Ma))
    (emus : mus = mi * nn * Ma / (mi + nn * Ma))
    (eom2s : om2s = 2 * nn * Vs / (mus * zs ^ 2)) :
    vi ^ 2 / (om2s * zs ^ 2) = (1 - es) * (mi * vi ^ 2 / 2) / (nn * Vs) := by
  subst eom2s emus ees
  field_simp
  ring

end LiPassingThroughARecoilingSi
